import Mathlib

/-!
# Square-root reciprocity failure and radical kinetics in a photopolymer resist

A well-mixed photopolymer resist is exposed at constant intensity Js. Radicals (concentration R, initially zero) form at the rate G = gs·Js and terminate in pairs, while propagation consumes double bonds (concentration M, initially M₀):

dR/dt = G − 2·kts·R², dM/dt = −kps·M·R.

The generation coefficient gs, termination coefficient kts and propagation coefficient kps are constant. The logarithmic conversion is us = −ln(M/M₀). The exposure time needed to reach a threshold conversion, read as the light goes off, is ths·τ, where τ = 1/√(2·kts·gs·Js) is the steady-state radical lifetime and the reduced time ths is independent of intensity. For the dark period (G = 0), rs is the radical concentration when the light goes off and ts is the time elapsed since then. All variables in the theorems are positive, and log is the natural logarithm.
-/

open Real

namespace SquareRootReciprocityFailureAndRadical

/-- For the threshold dose D = Js·ths/√(2·kts·gs·Js) with ths fixed, the dose exponent Js·d(ln D)/dJs equals 1/2. -/
theorem threshold_dose_exponent_eq_half (kts Js gs ths : ℝ) (hkts : 0 < kts) (hJs : 0 < Js) (hgs : 0 < gs) (hths : 0 < ths) :
    Js * deriv (fun Js ↦ log (Js * ths / √(2 * kts * gs * Js))) Js = 1 / 2 := by
  have hder : HasDerivAt (fun Js ↦ log (Js * ths / √(2 * kts * gs * Js))) _ Js :=
    (((hasDerivAt_id' _).mul_const ths).fun_div (((hasDerivAt_id' _).const_mul (2 * kts * gs)).sqrt (by positivity)) (by positivity)).log (by positivity)
  rw [hder.deriv]
  field_simp
  rw [Real.sq_sqrt (by positivity)]
  ring

/-- With constant coefficients, the expression w = (1 − exp(−4·kts·us/kps))/(2·kts) for R²/G satisfies dw/dus = (2/kps)·(1 − 2·kts·w), the radical rate equation written in terms of the logarithmic conversion. -/
theorem scaled_squared_radical_concentration_solves_rate_equation (kts kps us : ℝ) (hkts : 0 < kts) (hkps : 0 < kps) (hus : 0 < us) :
    deriv (fun us ↦ (1 - exp ((-4) * kts * us / kps)) / (2 * kts)) us = 2 / kps * (1 - 2 * kts * (1 - exp ((-4) * kts * us / kps)) / (2 * kts)) := by
  have hder : HasDerivAt (fun us ↦ (1 - exp ((-4) * kts * us / kps)) / (2 * kts)) _ us :=
    ((((hasDerivAt_id' _).const_mul ((-4) * kts)).div_const kps).exp.const_sub 1).div_const (2 * kts)
  rw [hder.deriv]
  field_simp
  ring

/-- The radical concentration R = rs/(1 + 2·kts·rs·ts) after the light goes off satisfies the pairwise termination equation dR/dts = −2·kts·R². -/
theorem dark_radical_decay_solves_pairwise_termination_equation (ts kts rs : ℝ) (hts : 0 < ts) (hkts : 0 < kts) (hrs : 0 < rs) :
    deriv (fun ts ↦ rs / (1 + 2 * kts * rs * ts)) ts = (-2) * kts * (rs / (1 + 2 * kts * rs * ts)) ^ 2 := by
  have hder : HasDerivAt (fun ts ↦ rs / (1 + 2 * kts * rs * ts)) _ ts :=
    (hasDerivAt_const _ rs).fun_div (((hasDerivAt_id' _).const_mul (2 * kts * rs)).const_add 1) (by positivity)
  rw [hder.deriv]
  field_simp
  ring

end SquareRootReciprocityFailureAndRadical
